import Mathlib

/-!
# Contact saturation current and the inverse-lifetime slope in a two-cell silicon wafer model

A silicon wafer of thickness w has identical contacts on both faces, each drawing recombination current density J₀(np/nᵢ²−1), with constant J₀ and intrinsic density nᵢ. Its halves are cells with excess densities x and y (equal for electrons and holes), exchanging flux v(x−y); fx = dx/dt, fy = dy/dt. Auger and radiative recombination are omitted. The equilibrium electron and hole densities are ne and pe, P = ne+pe, ts is the Shockley–Read–Hall lifetime, and b = 2J₀/(q·nᵢ²·w), with elementary charge q. For x = y and constant ts, aa = 1/ts+b·P, and mt is the excess density at time t, starting from m0. For one trap level in quasi-steady occupation, 1/ts = (P+x)/(q0+(tn+tp)x), where tn and tp are the electron and hole capture lifetimes, q0 = tp(ne+n₁)+tn(pe+p₁), and n₁, p₁ are the carrier densities with the Fermi level at the trap.
-/

open Real

namespace ContactSaturationCurrentAndTheInverse

/-- When electrons and holes have the same excess density x, the product of their densities exceeds its equilibrium value ne·pe by x(ne + pe + x). -/
theorem excess_carrier_product (x ne pe : ℝ) (hx : 0 < x) (hne : 0 < ne) (hpe : 0 < pe) :
    (ne + x) * (pe + x) - ne * pe = x * (ne + pe + x) := by
  ring

/-- The rate equations of the two cells, with Shockley–Read–Hall recombination, contact recombination and exchange, give fx − fy = −(x − y)(1/ts + b(P + x + y) + 4v/w) for the rate of change of the density difference. -/
theorem rate_of_density_difference_between_cells (x y P ts b v w fx fy : ℝ) (hx : 0 < x) (hy : 0 < y) (hP : 0 < P) (hts : 0 < ts)
    (hb : 0 < b) (hv : 0 < v) (hw : 0 < w)
    (efx : fx = (-x) / ts - b * x * (P + x) - 2 * v / w * (x - y))
    (efy : fy = (-y) / ts - b * y * (P + y) - 2 * v / w * (y - x)) :
    fx - fy = (-(x - y)) * (1 / ts + b * (P + x + y) + 4 * v / w) := by
  subst efy efx
  ring

/-- Along the decay curve mt = aa·m0·exp(−aa·t)/(aa + b·m0(1 − exp(−aa·t))), the inverse effective lifetime −(d mt/dt)/mt equals aa + b·mt for t > 0. It is thus linear in the excess density, with slope b. -/
theorem inverse_lifetime_linear_in_excess_density (b aa m0 t mt : ℝ) (hb : 0 < b) (haa : 0 < aa) (hm0 : 0 < m0) (ht : 0 < t)
    (hne : aa + b * m0 * (1 - exp ((-aa) * t)) ≠ 0) (hne1 : mt ≠ 0)
    (emt : mt = aa * m0 * exp ((-aa) * t) / (aa + b * m0 * (1 - exp ((-aa) * t)))) :
    (-deriv (fun t ↦ aa * m0 * exp ((-aa) * t) / (aa + b * m0 * (1 - exp ((-aa) * t)))) t) / mt = aa + b * mt := by
  subst emt
  have hder : HasDerivAt (fun t ↦ aa * m0 * exp ((-aa) * t) / (aa + b * m0 * (1 - exp ((-aa) * t)))) _ t :=
    (((hasDerivAt_id' _).const_mul (-aa)).exp.const_mul (aa * m0)).fun_div (((((hasDerivAt_id' _).const_mul (-aa)).exp.const_sub 1).const_mul (b * m0)).const_add aa) hne
  rw [hder.deriv]
  grind

/-- The derivative of the single-trap inverse Shockley–Read–Hall lifetime (P + x)/(q0 + (tn + tp)x) with respect to the excess density x is (q0 − P(tn + tp))/(q0 + (tn + tp)x)². -/
theorem slope_of_inverse_srh_lifetime (x P tn tp q0 : ℝ) (hx : 0 < x) (hP : 0 < P) (htn : 0 < tn) (htp : 0 < tp) (hq0 : 0 < q0) :
    deriv (fun x ↦ (P + x) / (q0 + (tn + tp) * x)) x = (q0 - P * (tn + tp)) / (q0 + (tn + tp) * x) ^ 2 := by
  have hder : HasDerivAt (fun x ↦ (P + x) / (q0 + (tn + tp) * x)) _ x :=
    ((hasDerivAt_id' _).const_add P).fun_div (((hasDerivAt_id' _).const_mul (tn + tp)).const_add q0) (by positivity)
  rw [hder.deriv]
  ring

end ContactSaturationCurrentAndTheInverse
